import Mathlib

/-!
# Response of a Jahn–Teller trough with spin-orbit coupling to changed conditions

An isolated orbital doublet at a D₃h defect couples to an in-plane vibration of amplitude x, without magnetic field. Its lower adiabatic surface is U = Ks·x²/2 − √(A·x² + Ls²). Here Ks is the stiffness, Ls the spin-orbit constant, and A = k² + gg², with k the linear Jahn–Teller constant and gg the linear spin-orbit coupling induced by a gate field. Put Ws = A/Ks and rs = Ls/Ws. For rs < 1 the minimum is a circular trough, where the square root equals Ws, with squared radius Rsq = (Ws² − Ls²)/A and depth Ds = (Ws − Ls)²/(2Ws).

At zero field, an extra e″ mode (amplitude y, stiffness Ms, linear spin-orbit coupling Es) adds Ms·y²/2 to U and Es²·y² under the root. For an axis of infinite order, cc²·x⁴ replaces k²·x², with cc the Renner constant.
-/

open Real

namespace ResponseOfAJahnTellerTrough

/-- The energy −Ls at the centre minus the energy Ks·Rsq/2 − Ws at the trough equals the depth Ds = (Ws − Ls)²/(2Ws). -/
theorem trough_depth_eq_centre_minus_trough_energy (A Ks Ls Ws Ds Rsq : ℝ) (hA : 0 < A) (hKs : 0 < Ks) (hLs : 0 < Ls) (eWs : Ws = A / Ks)
    (eDs : Ds = (Ws - Ls) ^ 2 / (2 * Ws)) (eRsq : Rsq = (Ws ^ 2 - Ls ^ 2) / A) :
    (-Ls) - (Ks * Rsq / 2 - Ws) = Ds := by
  subst eRsq eDs eWs
  field_simp
  ring

/-- At fixed A and Ks, the derivative of the trough depth with respect to the spin-orbit constant Ls is −1 + rs. -/
theorem depth_deriv_spin_orbit_constant (A Ks Ls Ws rs : ℝ) (hA : 0 < A) (hKs : 0 < Ks) (hLs : 0 < Ls) (eWs : Ws = A / Ks)
    (ers : rs = Ls / Ws) :
    deriv (fun Ls ↦ (A / Ks - Ls) ^ 2 / (2 * (A / Ks))) Ls = (-1) + rs := by
  subst ers eWs
  have hder : HasDerivAt (fun Ls ↦ (A / Ks - Ls) ^ 2 / (2 * (A / Ks))) _ Ls :=
    (((hasDerivAt_id' _).const_sub (A / Ks)).fun_pow 2).div_const (2 * (A / Ks))
  rw [hder.deriv]
  grind

/-- At fixed A and Ls, the derivative of the trough depth with respect to the stiffness Ks is −Rsq/2, minus half the squared trough radius. -/
theorem depth_deriv_stiffness (A Ks Ls Ws Rsq : ℝ) (hA : 0 < A) (hKs : 0 < Ks) (hLs : 0 < Ls) (eWs : Ws = A / Ks)
    (eRsq : Rsq = (Ws ^ 2 - Ls ^ 2) / A) :
    deriv (fun Ks ↦ (A / Ks - Ls) ^ 2 / (2 * (A / Ks))) Ks = (-Rsq) / 2 := by
  subst eRsq eWs
  have hder : HasDerivAt (fun Ks ↦ (A / Ks - Ls) ^ 2 / (2 * (A / Ks))) _ Ks :=
    ((((hasDerivAt_const _ A).fun_div (hasDerivAt_id' _) (by positivity)).sub_const Ls).fun_pow 2).fun_div (((hasDerivAt_const _ A).fun_div (hasDerivAt_id' _) (by positivity)).const_mul 2) (by positivity)
  rw [hder.deriv]
  grind

/-- At fixed A and Ks, the logarithmic derivative of the trough radius with respect to the spin-orbit constant, written as Ls·(∂Rsq/∂Ls)/(2·Rsq), equals −rs²/(1 − rs²), provided Rsq ≠ 0 and rs² ≠ 1. -/
theorem radius_log_deriv_spin_orbit_constant (A Ks Ls Ws Rsq rs : ℝ) (hA : 0 < A) (hKs : 0 < Ks) (hLs : 0 < Ls) (hne : 2 * Rsq ≠ 0)
    (hne1 : 1 - rs ^ 2 ≠ 0) (eWs : Ws = A / Ks) (eRsq : Rsq = (Ws ^ 2 - Ls ^ 2) / A)
    (ers : rs = Ls / Ws) :
    Ls * deriv (fun Ls ↦ ((A / Ks) ^ 2 - Ls ^ 2) / A) Ls / (2 * Rsq) = (-rs ^ 2) / (1 - rs ^ 2) := by
  subst ers eRsq eWs
  have hder : HasDerivAt (fun Ls ↦ ((A / Ks) ^ 2 - Ls ^ 2) / A) _ Ls :=
    (((hasDerivAt_id' _).fun_pow 2).const_sub ((A / Ks) ^ 2)).div_const A
  rw [hder.deriv]
  field_simp
  ring

/-- The sum of the squared couplings of the two modes, A·x² + Es²·y², equals 2·(A/Ks) times the elastic energy Ks·x²/2 of the in-plane mode plus 2·(Es²/Ms) times the elastic energy Ms·y²/2 of the e″ mode. -/
theorem two_mode_coupling_in_elastic_energies (x y A Ks Ms Es : ℝ) (hx : 0 < x) (hy : 0 < y) (hA : 0 < A) (hKs : 0 < Ks) (hMs : 0 < Ms)
    (hEs : 0 < Es) :
    2 * (A / Ks) * (Ks * x ^ 2 / 2) + 2 * (Es ^ 2 / Ms) * (Ms * y ^ 2 / 2) = A * x ^ 2 + Es ^ 2 * y ^ 2 := by
  field_simp

/-- For an axis of infinite order, the square of Ls + Ks·x²/2 minus the expression cc²·x⁴ + Ls² + gg²·x² under the root of the lower surface equals (Ks·Ls − gg²)·x² + (Ks²/4 − cc²)·x⁴. -/
theorem renner_surface_difference_of_squares (gg cc x Ks Ls : ℝ) (hx : 0 < x) (hKs : 0 < Ks) (hLs : 0 < Ls) :
    (Ls + Ks * x ^ 2 / 2) ^ 2 - (cc ^ 2 * x ^ 4 + Ls ^ 2 + gg ^ 2 * x ^ 2) = (Ks * Ls - gg ^ 2) * x ^ 2 + (Ks ^ 2 / 4 - cc ^ 2) * x ^ 4 := by
  ring

end ResponseOfAJahnTellerTrough
